import Mathlib

/-!
# Gain and cubic error of a capacitive half-bridge with nonuniform gaps

An uncharged rigid electrode, with constant parasitic capacitance Cb to ground, lies between plates at ±Vs and moves by x towards the positive one. Fringing is neglected. Charge balance gives Vout/Vs = (C₁−C₂)/(C₁+C₂+Cb), where Vout is its voltage and C₁, C₂ are its capacitances to the positive and negative plates. Both gaps have local rest width d(1+s), with mean d. Ca is the rest capacitance of one uniform gap of width d, and u = x/d. For uniform gaps, C₁,₂ = Ca/(1∓u) and Vu denotes Vout/Vs. For nonuniform gaps, parallel-plate patches add: C₁,₂ = Ca⟨1/(1+s∓u)⟩, with brackets denoting area averages. M1, M2, M3, M4 are the moments ⟨(1+s)⁻ᵏ⟩ for k = 1,…,4; w and v are values of 1/(1+s) at two points of the electrode face. The expansion Vout/Vs = Gu(1+κu²+…) defines the gain G and cubic coefficient κ; the expression κ = M4/M2 − 2·Ca·M3/(2·Ca·M1+Cb) is taken as given.
-/

open Real

namespace GainAndCubicErrorOfA

/-- For uniform gaps and positive displacement u, the charge-balance ratio with capacitances Ca/(1 − u) and Ca/(1 + u) equals the normalized output Vu = 2·Ca·u/(2·Ca + Cb·(1 − u²)), provided the denominators are nonzero. -/
theorem uniform_gap_output_closed_form (u Ca Cb Vu : ℝ) (hu : 0 < u) (hCa : 0 < Ca) (hCb : 0 < Cb)
    (hne : 2 * Ca + Cb * (1 - u ^ 2) ≠ 0) (hne1 : Ca / (1 - u) + Ca / (1 + u) + Cb ≠ 0)
    (hne2 : 1 - u ≠ 0) (eVu : Vu = 2 * Ca * u / (2 * Ca + Cb * (1 - u ^ 2))) :
    (Ca / (1 - u) - Ca / (1 + u)) / (Ca / (1 - u) + Ca / (1 + u) + Cb) = Vu := by
  subst eVu
  field_simp
  ring

/-- For uniform gaps, the gain, which is the derivative of the normalized output with respect to u at u = 0, equals 1 − Cb/(2·Ca + Cb). -/
theorem uniform_gap_gain (Ca Cb : ℝ) (hCa : 0 < Ca) (hCb : 0 < Cb) (hne : 2 * Ca + Cb * (1 - 0 ^ 2) ≠ 0) :
    deriv (fun u ↦ 2 * Ca * u / (2 * Ca + Cb * (1 - u ^ 2))) 0 = 1 - Cb / (2 * Ca + Cb) := by
  have hder : HasDerivAt (fun u ↦ 2 * Ca * u / (2 * Ca + Cb * (1 - u ^ 2))) _ 0 :=
    ((hasDerivAt_id' _).const_mul (2 * Ca)).fun_div (((((hasDerivAt_id' _).fun_pow 2).const_sub 1).const_mul Cb).const_add (2 * Ca)) (by positivity)
  rw [hder.deriv]
  field_simp
  ring

/-- For uniform gaps, zero parasitic capacitance and positive displacement, the normalized output equals u exactly. -/
theorem uniform_gap_output_linear_without_parasitic (u Ca : ℝ) (hu : 0 < u) (hCa : 0 < Ca) (hne : 2 * Ca + 0 * (1 - u ^ 2) ≠ 0) :
    2 * Ca * u / (2 * Ca + 0 * (1 - u ^ 2)) = u := by
  field_simp
  ring

/-- For a patch with s > 0 at displacement u > 0, the difference of the normalized capacitances 1/(1 + s − u) and 1/(1 + s + u) equals 2u/((1 + s)² − u²), provided the denominators are nonzero. -/
theorem patch_capacitance_difference (u s : ℝ) (hu : 0 < u) (hs : 0 < s) (hne : 1 + s - u ≠ 0)
    (hne1 : (1 + s) ^ 2 - u ^ 2 ≠ 0) :
    1 / (1 + s - u) - 1 / (1 + s + u) = 2 * u / ((1 + s) ^ 2 - u ^ 2) := by
  field_simp
  ring

/-- For a patch with s > 0 at displacement u > 0, the sum of the normalized capacitances 1/(1 + s − u) and 1/(1 + s + u) equals 2(1 + s)/((1 + s)² − u²), provided the denominators are nonzero. -/
theorem patch_capacitance_sum (u s : ℝ) (hu : 0 < u) (hs : 0 < s) (hne : 1 + s - u ≠ 0)
    (hne1 : (1 + s) ^ 2 - u ^ 2 ≠ 0) :
    1 / (1 + s - u) + 1 / (1 + s + u) = 2 * (1 + s) / ((1 + s) ^ 2 - u ^ 2) := by
  field_simp
  ring

/-- With the capacitance difference truncated to 2·Ca·(M2·u + M4·u³) and the sum to 2·Ca·(M1 + M3·u²), the derivative of the normalized output with respect to u at u = 0 equals 2·Ca·M2/(2·Ca·M1 + Cb). -/
theorem nonuniform_gap_gain_from_truncated_series (Ca Cb M1 M2 M3 M4 : ℝ) (hCa : 0 < Ca) (hCb : 0 < Cb) (hM1 : 0 < M1) (hM2 : 0 < M2)
    (hM3 : 0 < M3) (hM4 : 0 < M4) (hne : 2 * Ca * (M1 + M3 * 0 ^ 2) + Cb ≠ 0) :
    deriv (fun u ↦ 2 * Ca * (M2 * u + M4 * u ^ 3) / (2 * Ca * (M1 + M3 * u ^ 2) + Cb)) 0 = 2 * Ca * M2 / (2 * Ca * M1 + Cb) := by
  have hder : HasDerivAt (fun u ↦ 2 * Ca * (M2 * u + M4 * u ^ 3) / (2 * Ca * (M1 + M3 * u ^ 2) + Cb)) _ 0 :=
    ((((hasDerivAt_id' _).const_mul M2).fun_add (((hasDerivAt_id' _).fun_pow 3).const_mul M4)).const_mul (2 * Ca)).fun_div ((((((hasDerivAt_id' _).fun_pow 2).const_mul M3).const_add M1).const_mul (2 * Ca)).add_const Cb) (by positivity)
  rw [hder.deriv]
  field_simp
  ring

/-- At zero parasitic capacitance, the expression for the cubic coefficient κ reduces to (M1·M4 − M2·M3)/(M1·M2). -/
theorem cubic_coefficient_without_parasitic (Ca M1 M2 M3 M4 : ℝ) (hCa : 0 < Ca) (hM1 : 0 < M1) (hM2 : 0 < M2) (hM3 : 0 < M3)
    (hM4 : 0 < M4) (hne : 2 * Ca * M1 + 0 ≠ 0) :
    M4 / M2 - 2 * Ca * M3 / (2 * Ca * M1 + 0) = (M1 * M4 - M2 * M3) / (M1 * M2) := by
  field_simp
  ring

/-- For positive normalized inverse gaps w and v at two points of the face, w⁴v + wv⁴ − w²v³ − w³v² factors as wv(w + v)(w − v)². -/
theorem two_point_inverse_gap_polynomial_factorization (w v : ℝ) (hw : 0 < w) (hv : 0 < v) :
    w ^ 4 * v + w * v ^ 4 - w ^ 2 * v ^ 3 - w ^ 3 * v ^ 2 = w * v * (w + v) * (w - v) ^ 2 := by
  ring

/-- At fixed Ca and fixed moments, the derivative of the expression for the cubic coefficient κ with respect to the parasitic capacitance Cb equals 2·Ca·M3/(2·Ca·M1 + Cb)². -/
theorem cubic_coefficient_derivative_in_parasitic_capacitance (Ca Cb M1 M2 M3 M4 : ℝ) (hCa : 0 < Ca) (hCb : 0 < Cb) (hM1 : 0 < M1) (hM2 : 0 < M2)
    (hM3 : 0 < M3) (hM4 : 0 < M4) :
    deriv (fun Cb ↦ M4 / M2 - 2 * Ca * M3 / (2 * Ca * M1 + Cb)) Cb = 2 * Ca * M3 / (2 * Ca * M1 + Cb) ^ 2 := by
  have hder : HasDerivAt (fun Cb ↦ M4 / M2 - 2 * Ca * M3 / (2 * Ca * M1 + Cb)) _ Cb :=
    ((hasDerivAt_const _ (2 * Ca * M3)).fun_div ((hasDerivAt_id' _).const_add (2 * Ca * M1)) (by positivity)).const_sub (M4 / M2)
  rw [hder.deriv]
  ring

end GainAndCubicErrorOfA
